import Mathlib

/-!
# Post-yield stress–temperature slope of a film cooled on a thick substrate

A film on a thick substrate, such as Ni on Si, is cooled from a stress-free state and carries a uniform equibiaxial stress σ. Strains are small. Plastic flow is rate-independent, conserves volume and obeys the von Mises criterion with linear hardening. All coefficients, including the yield stress, are independent of the temperature T.

Ms is the film's biaxial modulus, Hs its hardening modulus (the slope of uniaxial stress against plastic strain), and ds the thermal expansion coefficient of the film minus that of the substrate. All three are positive.

In this model dσ/dT = −ds·Ms before yield and dσ/dT = −S after yield, with S = ds·Ms·2·Hs/(2·Hs + Ms). The theorems take this expression for S as given. The ratio of the plastic to the elastic slope is rsym = 2·Hs/(2·Hs + Ms), and log is the natural logarithm.
-/

open Real

namespace PostYieldStressTemperatureSlopeOf

/-- The hardening modulus follows from the biaxial modulus and the ratio of plastic to elastic slope as Hs = Ms·rsym/(2·(1 − rsym)). -/
theorem hardening_modulus_from_slope_ratio (Ms Hs rsym : ℝ) (hMs : 0 < Ms) (hHs : 0 < Hs) (hne : 2 * (1 - rsym) ≠ 0)
    (ersym : rsym = 2 * Hs / (2 * Hs + Ms)) :
    Ms * rsym / (2 * (1 - rsym)) = Hs := by
  subst ersym
  grind

/-- At fixed Ms and Hs, the logarithmic sensitivity of the post-yield slope magnitude S to the thermal expansion mismatch is ds·∂(log S)/∂ds = 1. -/
theorem slope_log_sensitivity_to_expansion_mismatch (Ms Hs ds : ℝ) (hMs : 0 < Ms) (hHs : 0 < Hs) (hds : 0 < ds) :
    ds * deriv (fun ds ↦ log (ds * Ms * 2 * Hs / (2 * Hs + Ms))) ds = 1 := by
  have hder : HasDerivAt (fun ds ↦ log (ds * Ms * 2 * Hs / (2 * Hs + Ms))) _ ds :=
    (((((hasDerivAt_id' _).mul_const Ms).mul_const 2).mul_const Hs).div_const (2 * Hs + Ms)).log (by positivity)
  rw [hder.deriv]
  field_simp

/-- At fixed Ms and ds, the logarithmic sensitivity of the post-yield slope magnitude S to the hardening modulus is Hs·∂(log S)/∂Hs = 1 − rsym. -/
theorem slope_log_sensitivity_to_hardening_modulus (Ms Hs ds rsym : ℝ) (hMs : 0 < Ms) (hHs : 0 < Hs) (hds : 0 < ds)
    (ersym : rsym = 2 * Hs / (2 * Hs + Ms)) :
    Hs * deriv (fun Hs ↦ log (ds * Ms * 2 * Hs / (2 * Hs + Ms))) Hs = 1 - rsym := by
  subst ersym
  have hder : HasDerivAt (fun Hs ↦ log (ds * Ms * 2 * Hs / (2 * Hs + Ms))) _ Hs :=
    (((hasDerivAt_id' _).const_mul (ds * Ms * 2)).fun_div (((hasDerivAt_id' _).const_mul 2).add_const Ms) (by positivity)).log (by positivity)
  rw [hder.deriv]
  field_simp

/-- At fixed Hs and ds, the logarithmic sensitivity of the post-yield slope magnitude S to the biaxial modulus equals the ratio of plastic to elastic slope: Ms·∂(log S)/∂Ms = rsym. -/
theorem slope_log_sensitivity_to_biaxial_modulus (Ms Hs ds rsym : ℝ) (hMs : 0 < Ms) (hHs : 0 < Hs) (hds : 0 < ds)
    (ersym : rsym = 2 * Hs / (2 * Hs + Ms)) :
    Ms * deriv (fun Ms ↦ log (ds * Ms * 2 * Hs / (2 * Hs + Ms))) Ms = rsym := by
  subst ersym
  have hder : HasDerivAt (fun Ms ↦ log (ds * Ms * 2 * Hs / (2 * Hs + Ms))) _ Ms :=
    (((((hasDerivAt_id' _).const_mul ds).mul_const 2).mul_const Hs).fun_div ((hasDerivAt_id' _).const_add (2 * Hs)) (by positivity)).log (by positivity)
  rw [hder.deriv]
  field_simp
  ring

end PostYieldStressTemperatureSlopeOf
